import Mathlib

/-!
# Dopant-free probability and the volume of a tapered wire

Dopants are distributed in a wire with a uniform mean density. Dopants in disjoint volumes are independent, and a thin slice contains a dopant with a probability equal to density times slice volume, to first order in the slice thickness. For a wire of constant cross-section, g is the dopant density times the cross-sectional area, and x is the distance from the channel entrance. The probability that the part between the entrance and x holds no dopant is exp(−g·x). For a round wire whose diameter changes linearly along its axis, d0 and d1 are the diameters at the two ends and ell is the length of the wire. Its volume is π·ell·(d0² + d0·d1 + d1²)/12.
-/

open Real

namespace DopantFreeProbabilityAndTheVolume

/-- The derivative of the dopant-free probability exp(−g·x) with respect to the distance x is −g times this probability. -/
theorem deriv_dopant_free_probability (x g : ℝ) (hx : 0 < x) (hg : 0 < g) :
    deriv (fun x ↦ exp ((-g) * x)) x = (-g) * exp ((-g) * x) := by
  have hder : HasDerivAt (fun x ↦ exp ((-g) * x)) _ x :=
    ((hasDerivAt_id' _).const_mul (-g)).exp
  rw [hder.deriv]
  ring

/-- The volume of the tapered wire equals the volume of a straight round wire of the same length and of diameter (d0 + d1)/2, plus π·ell·(d1 − d0)²/48. -/
theorem tapered_wire_volume_eq_straight_add_taper_term (d0 d1 ell : ℝ) (hd0 : 0 < d0) (hd1 : 0 < d1) (hell : 0 < ell) :
    π * ell * (d0 ^ 2 + d0 * d1 + d1 ^ 2) / 12 = π * ell * ((d0 + d1) ^ 2 / 16 + (d1 - d0) ^ 2 / 48) := by
  ring

end DopantFreeProbabilityAndTheVolume
